import Mathlib

/-!
# Heat conduction through a medium filled with spherical particles

A sphere of radius a and thermal conductivity ki lies in a uniform medium of conductivity k, in d dimensions. Heat flow is steady, and temperature and normal heat flux are continuous at the surface. Far away the temperature is G·r·cos θ, with applied gradient G. Outside the sphere it is G·(r + bb·a^d·r^(1−d))·cos θ, which defines the coefficient bb; inside, the gradient is (1 + bb)·G.

For many insulating spheres (ki = 0, d = 3), g is their volume fraction. Adding them in small steps, each time treating the composite already present as a uniform medium, gives the effective conductivity relative to that of the pure matrix as (√(1 − g))³. For a few such spheres in a medium of conductivity k, the relative change of conductivity per volume fraction is 3·(0 − k)/(0 + 2·k).
-/

open Real

namespace HeatConductionThroughAMediumFilled

/-- For bb = (k − ki)/(ki + (d − 1)·k), the ratio 1 + bb of the temperature gradient inside the sphere to the applied gradient equals d·k/(ki + (d − 1)·k). -/
theorem inner_gradient_ratio_eq (k ki d bb : ℝ) (hk : 0 < k) (hki : 0 < ki) (hd : 0 < d) (hne : ki + (d - 1) * k ≠ 0)
    (ebb : bb = (k - ki) / (ki + (d - 1) * k)) :
    1 + bb = d * k / (ki + (d - 1) * k) := by
  subst ebb
  grind

/-- The relative conductivity (√(1 − g))³ of a matrix with insulating spheres has, at zero volume fraction, the same slope in g as the rule for a few insulating spheres. -/
theorem archie_initial_slope_eq_dilute_sphere_slope (k : ℝ) (hk : 0 < k) (hne : 0 + 2 * k ≠ 0) :
    deriv (fun g ↦ (√(1 - g)) ^ 3) 0 = 3 * (0 - k) / (0 + 2 * k) := by
  have hder : HasDerivAt (fun g ↦ (√(1 - g)) ^ 3) _ 0 :=
    (((hasDerivAt_id' _).const_sub 1).sqrt (by positivity)).fun_pow 3
  rw [hder.deriv]
  field_simp
  ring

end HeatConductionThroughAMediumFilled
